import Mathlib

/-!
# Two derivatives for the particle and energy balance of a steady discharge

A steady discharge has Maxwellian electrons at uniform temperature Ts (energies in volts).

First theorem: in a quasi-neutral column with Boltzmann electrons, cold ions born at rest flow axially against gas friction. Here w is their speed divided by the Bohm speed u_B, and b = 1 + K_m/K_iz, with K_m and K_iz the ion momentum-transfer and ionization rate coefficients. Continuity and momentum balance give dw/dξ = (1 + b·w²)/(1 − w²), where ξ is distance from the midplane times ionization frequency divided by u_B.

Second theorem: a is the excitation threshold, and b is now the ionization threshold. A cross section σ·(ε − E)/E for electron energy ε above threshold E gives the rate coefficient σ·v̄·(1 + 2Ts/E)·exp(−E/Ts), with v̄ the mean electron speed. The number of excitations per ionization, K_ex/K_iz, is therefore the constant σ_ex/σ_iz times (1 + 2Ts/a)/(1 + 2Ts/b)·exp((b − a)/Ts).
-/

open Real

namespace TwoDerivativesForTheParticleAnd

/-- For b > 0 and scaled ion speed w > 0, the derivative of (1 + b)/b^(3/2)·arctan(√b·w) − w/b with respect to w is (1 − w²)/(1 + b·w²), the expression for the reciprocal dξ/dw of the scaled ion velocity gradient. -/
theorem antiderivative_of_reciprocal_ion_velocity_gradient (b w : ℝ) (hb : 0 < b) (hw : 0 < w) :
    deriv (fun w ↦ (1 + b) / (√b) ^ 3 * arctan (√b * w) - w / b) w = (1 - w ^ 2) / (1 + b * w ^ 2) := by
  have hder : HasDerivAt (fun w ↦ (1 + b) / (√b) ^ 3 * arctan (√b * w) - w / b) _ w :=
    (((hasDerivAt_id' _).const_mul (√b)).arctan.const_mul ((1 + b) / (√b) ^ 3)).fun_sub ((hasDerivAt_id' _).div_const b)
  rw [hder.deriv]
  field_simp
  rw [Real.sq_sqrt (by positivity)]
  ring

/-- For positive electron temperature Ts and positive thresholds a and b, the logarithm of the number of excitations per ionization, taken without the constant factor σ_ex/σ_iz, has the derivative (b − a)·[2/((a + 2Ts)(b + 2Ts)) − 1/Ts²] with respect to Ts. -/
theorem temperature_derivative_of_log_excitations_per_ionization (Ts a b : ℝ) (hTs : 0 < Ts) (ha : 0 < a) (hb : 0 < b) :
    deriv (fun Ts ↦ log ((1 + 2 * Ts / a) / (1 + 2 * Ts / b) * exp ((b - a) / Ts))) Ts = (b - a) * (2 / ((a + 2 * Ts) * (b + 2 * Ts)) - 1 / Ts ^ 2) := by
  have hder : HasDerivAt (fun Ts ↦ log ((1 + 2 * Ts / a) / (1 + 2 * Ts / b) * exp ((b - a) / Ts))) _ Ts :=
    ((((((hasDerivAt_id' _).const_mul 2).div_const a).const_add 1).fun_div ((((hasDerivAt_id' _).const_mul 2).div_const b).const_add 1) (by positivity)).fun_mul ((hasDerivAt_const _ (b - a)).fun_div (hasDerivAt_id' _) (by positivity)).exp).log (by positivity)
  rw [hder.deriv]
  field_simp
  ring

end TwoDerivativesForTheParticleAnd
